import Mathlib

/-!
# Cation fraction of an oxide film grown by atomic layer deposition in supercycles

Atomic layer deposition repeats a supercycle: mA cycles of oxide process A, then nB cycles of B. Each cycle adds only its own cations and removes none; its uptake (cations per area) depends only on its type and the preceding cycle's. The positive uptakes gAA, gAB, gBA, gBB are indexed by deposited species, then preceding process. gAS is the first cycle's uptake on the substrate, and dsub = gAS−gAB.

A supercycle following another adds, per area, aper = gAB+(mA−1)·gAA cations of A and bper = gBA+(nB−1)·gBB of B, with B cation fraction xB = bper/(aper+bper). xN is the B fraction of a whole film of Ns supercycles. xk is xB for mA = ks·p and nB = ks·q. The two-rate value xlim = q·gBB/(p·gAA+q·gBB) is the fraction obtained if every A cycle adds gAA and every B cycle gBB. Counts are real variables here.
-/

open Real

namespace CationFractionOfAnOxideFilm

/-- The B cation fraction of a film of Ns supercycles minus that of a repeated supercycle equals −xB·dsub divided by the film's total number of cations per area, Ns·(aper + bper) + dsub. -/
theorem finite_film_fraction_deviation_from_supercycle_fraction (gAA gAB gBA gBB gAS mA nB Ns aper bper dsub xB xN : ℝ) (hgAA : 0 < gAA) (hgAB : 0 < gAB)
    (hgBA : 0 < gBA) (hgBB : 0 < gBB) (hgAS : 0 < gAS) (hmA : 0 < mA) (hnB : 0 < nB)
    (hNs : 0 < Ns) (hne : aper + bper ≠ 0) (hne1 : Ns * (aper + bper) + dsub ≠ 0)
    (eaper : aper = gAB + (mA - 1) * gAA) (ebper : bper = gBA + (nB - 1) * gBB)
    (edsub : dsub = gAS - gAB) (exB : xB = bper / (aper + bper))
    (exN : xN = Ns * bper / (Ns * (aper + bper) + dsub)) :
    xN - xB = (-xB) * dsub / (Ns * (aper + bper) + dsub) := by
  subst exN exB edsub ebper eaper
  field_simp
  ring

/-- For a supercycle of ks·p cycles of A and ks·q cycles of B, the B cation fraction minus the two-rate value equals (βP − αQ) / ((P + Q)(ks·(P + Q) + α + β)). Here P = p·gAA, Q = q·gBB, α = gAB − gAA and β = gBA − gBB. -/
theorem fraction_deviation_from_two_rate_value_at_fixed_cycle_ratio (gAA gAB gBA gBB ks p q xk xlim : ℝ) (hgAA : 0 < gAA) (hgAB : 0 < gAB) (hgBA : 0 < gBA)
    (hgBB : 0 < gBB) (hks : 0 < ks) (hp : 0 < p) (hq : 0 < q)
    (hne : gAB + (ks * p - 1) * gAA + (gBA + (ks * q - 1) * gBB) ≠ 0)
    (hne1 : (p * gAA + q * gBB) * (ks * (p * gAA + q * gBB) + gAB - gAA + gBA - gBB) ≠ 0)
    (exk : xk = (gBA + (ks * q - 1) * gBB) / (gAB + (ks * p - 1) * gAA + (gBA + (ks * q - 1) * gBB)))
    (exlim : xlim = q * gBB / (p * gAA + q * gBB)) :
    xk - xlim = ((gBA - gBB) * p * gAA - (gAB - gAA) * q * gBB) / ((p * gAA + q * gBB) * (ks * (p * gAA + q * gBB) + gAB - gAA + gBA - gBB)) := by
  subst exlim exk
  grind

end CationFractionOfAnOxideFilm
